import Mathlib

/-!
# Potts model on the triangular and honeycomb lattices: algebra of duality and critical conditions

In the q-state Potts model, equal neighbouring spins have energy −J, and the coupling is v = exp(J/k_BT)−1. On the triangular lattice each upward triangle has weight 1+v(δ₁₂+δ₂₃+δ₃₁)+yδ₁₂₃, where δ is 1 for equal spins and otherwise 0. The three-spin weight y is an independent parameter; y = v³+3v² gives the ordinary model. Duality maps (v, y) to (qv/y, q²/y). Assuming a thermodynamic limit and a single transition on each path of constant v/√y, the triangular critical condition is v³+3v² = q, taken as given here.

Zpatch is the partition function of three upward triangles forming a six-site triangle; its closed form is a hypothesis. Further, x = v+1; w = q/v is the dual honeycomb coupling (called v in the last theorem); and p = v/(1+v) is the bond occupation probability at q = 1, which is bond percolation.
-/

open Real

namespace PottsModelOnTheTriangularAnd

/-- The assumed closed form of the six-site partition function equals q⁵(y/q²)³ times the dual expression q(1+3v′+y′)³ + q(q−1)(1+v′)³, where v′ = qv/y and y′ = q²/y. -/
theorem six_site_patch_duality (v y q Zpatch : ℝ) (hv : 0 < v) (hy : 0 < y) (hq : 0 < q)
    (eZpatch : Zpatch = (q ^ 2 + 3 * q * v + y) ^ 3 + (q - 1) * (q * v + y) ^ 3) :
    Zpatch = q ^ 5 * (y / q ^ 2) ^ 3 * (q * (1 + 3 * (q * v / y) + q ^ 2 / y) ^ 3 + q * (q - 1) * (1 + q * v / y) ^ 3) := by
  subst eZpatch
  field_simp
  ring

/-- For the ordinary triangular model, where y = v³+3v², the squared path parameter v²/y equals 1/(v+3). -/
theorem path_parameter_sq_of_ordinary_model (v : ℝ) (hv : 0 < v) :
    v ^ 2 / (v ^ 3 + 3 * v ^ 2) = 1 / (v + 3) := by
  field_simp

/-- The substitution v = x−1 turns v³+3v², the left side of the triangular critical condition, into x³−3x+2. -/
theorem triangular_critical_cubic_shift (x : ℝ) (hx : 0 < x) :
    (x - 1) ^ 3 + 3 * (x - 1) ^ 2 = x ^ 3 - 3 * x + 2 := by
  ring

/-- The triangular critical expression q−v³−3v², evaluated at v = q/w and multiplied by w³/q, equals the honeycomb cubic w³−3qw−q². -/
theorem honeycomb_cubic_from_triangular_at_dual_coupling (q w : ℝ) (hq : 0 < q) (hw : 0 < w) :
    (q - (q / w) ^ 3 - 3 * (q / w) ^ 2) * w ^ 3 / q = w ^ 3 - 3 * q * w - q ^ 2 := by
  field_simp
  ring

/-- One minus (3v+2y)/(1+3v+y), the mean number of occupied edges per upward triangle at q = 1 with the three-spin term counted as two edges, equals (1−y)/(1+3v+y). -/
theorem one_sub_mean_occupied_edges_per_triangle (v y : ℝ) (hv : 0 < v) (hy : 0 < y) :
    1 - (3 * v + 2 * y) / (1 + 3 * v + y) = (1 - y) / (1 + 3 * v + y) := by
  field_simp
  ring

/-- At q = 1, the triangular critical expression v³+3v²−1, evaluated at v = p/(1−p) and multiplied by (1−p)³, equals −(p³−3p+1). -/
theorem percolation_cubic_from_triangular_critical_cubic (p : ℝ) (hp : 0 < p) (hne : 1 - p ≠ 0) :
    (1 - p) ^ 3 * ((p / (1 - p)) ^ 3 + 3 * (p / (1 - p)) ^ 2 - 1) = -(p ^ 3 - 3 * p + 1) := by
  field_simp
  ring

/-- At q = 4, the triangular critical cubic v³+3v²−4 factorises as (v−1)(v+2)². -/
theorem triangular_critical_cubic_factors_at_q_four (v : ℝ) (hv : 0 < v) :
    v ^ 3 + 3 * v ^ 2 - 4 = (v - 1) * (v + 2) ^ 2 := by
  ring

/-- At q = 4, the honeycomb critical cubic v³−12v−16, with v the honeycomb coupling, factorises as (v−4)(v+2)². -/
theorem honeycomb_critical_cubic_factors_at_q_four (v : ℝ) (hv : 0 < v) :
    v ^ 3 - 12 * v - 16 = (v - 4) * (v + 2) ^ 2 := by
  ring

end PottsModelOnTheTriangularAnd
